import Mathlib

/-!
# Phase diffusion and timing jitter of an oscillator with white noise

An oscillator is one resonator mode with regulated energy E. Two independent white thermal noise sources of equal intensity enter the rate of its phase ph with factors −sin(ph)/√E and cos(ph)/√E. Here kT is Boltzmann's constant times temperature, fo the carrier frequency, w = 2π·fo the angular frequency, γ the amplitude damping rate, Qs = w/(2γ) the quality factor, Ps = 2γE the dissipated power, and Fs the factor by which the regulator's noise multiplies both intensities.

The following are premises. The phase diffuses with constant Ds = Fs·kT·γ/(2E), each cycle adding an independent phase error of variance 2·Ds/fo. A phase error δ shifts a clock edge by −δ/w. The accumulated jitter is the standard deviation of the duration of Nn periods, whose mean is the delay τ = Nn/fo.
-/

open Real

namespace PhaseDiffusionAndTimingJitterOf

/-- The product of sin(ph) with its derivative in ph is minus the product of cos(ph) with its derivative. These products are, up to a common factor, the Itô–Stratonovich drift corrections of the two noise sources. -/
theorem noise_drift_corrections_cancel (ph : ℝ) :
    sin ph * deriv (fun ph ↦ sin ph) ph = (-cos ph) * deriv (fun ph ↦ cos ph) ph := by
  have hder1 : HasDerivAt (fun ph ↦ sin ph) _ ph :=
    (hasDerivAt_id' _).sin
  have hder2 : HasDerivAt (fun ph ↦ cos ph) _ ph :=
    (hasDerivAt_id' _).cos
  rw [hder1.deriv, hder2.deriv]
  ring

/-- With γ = w/(2·Qs) and E = Ps/(2γ), the phase diffusion constant Fs·kT·γ/(2E) equals Fs·kT·w²/(4·Qs²·Ps). -/
theorem diffusion_constant_in_terms_of_quality_factor_and_power (kT w Qs Ps Fs : ℝ) (hkT : 0 < kT) (hw : 0 < w) (hQs : 0 < Qs) (hPs : 0 < Ps)
    (hFs : 0 < Fs) :
    Fs * kT * (w / (2 * Qs)) / (2 * (Ps / (2 * (w / (2 * Qs))))) = Fs * kT * w ^ 2 / (4 * Qs ^ 2 * Ps) := by
  field_simp
  ring

/-- With Ds = Fs·kT·(2π·fo)²/(4·Qs²·Ps), the squared accumulated jitter per unit delay, Ds/(2π²·fo²), equals Fs·kT/(2·Qs²·Ps). At fixed Fs, kT, Qs and Ps this does not depend on the carrier frequency. -/
theorem jitter_variance_per_delay_independent_of_carrier_frequency (kT fo Qs Ps Fs : ℝ) (hkT : 0 < kT) (hfo : 0 < fo) (hQs : 0 < Qs) (hPs : 0 < Ps)
    (hFs : 0 < Fs) :
    Fs * kT * (2 * π * fo) ^ 2 / (4 * Qs ^ 2 * Ps) / (2 * π ^ 2 * fo ^ 2) = Fs * kT / (2 * Qs ^ 2 * Ps) := by
  field_simp
  ring

/-- The phase variance 2·Ds·Nn/fo of Nn cycles, divided by the squared angular frequency (2π·fo)² to give the squared accumulated jitter, equals Nn·Ds/(2π²·fo³). -/
theorem accumulated_jitter_variance_from_phase_variance_per_cycle (Ds fo Nn : ℝ) (hDs : 0 < Ds) (hfo : 0 < fo) (hNn : 0 < Nn) :
    2 * Ds * Nn / (fo * (2 * π * fo) ^ 2) = Nn * Ds / (2 * π ^ 2 * fo ^ 3) := by
  ring

end PhaseDiffusionAndTimingJitterOf
